import Mathlib

/-!
# Stress and thickness strain of a clamped crystallising film

An amorphous, stress-free film crystallises completely on a rigid substrate that fixes its in-plane size; its top surface is free. The crystallised film is isotropic and linearly elastic, strains are small and uniform, nothing relaxes, and the temperature is the same before and after.

w is the relative volume change of a piece crystallising without load, negative for densification. Y is Young's modulus and n Poisson's ratio of the crystallised film. Kn and Gn are its bulk and shear moduli expressed by Y and n, and Mn = Kn + 4·Gn/3. Kb, Gs and Mb are the same three moduli without reference to Y and n. ez = w(1 + n)/(3(1 − n)) is the thickness strain relative to the amorphous film, and sb = −Y·w/(3(1 − n)) the biaxial in-plane stress, positive in tension. For a bar of the same material pulled along its axis, x is the axial and y the lateral strain.
-/

open Real

namespace StressAndThicknessStrainOfA

/-- At fixed axial strain x, the derivative of the bar's elastic energy density with respect to the lateral strain y is zero at y = −n·x. -/
theorem bar_energy_stationary_at_poisson_contraction (Y n x : ℝ) (hY : 0 < Y) (hn : 0 < n) (hne : 3 * (1 - 2 * n) ≠ 0) :
    deriv (fun y ↦ Y / (3 * (1 - 2 * n)) * (x + 2 * y) ^ 2 / 2 + 2 * (Y / (2 * (1 + n))) * (x - y) ^ 2 / 3) ((-n) * x) = 0 := by
  have hder : HasDerivAt (fun y ↦ Y / (3 * (1 - 2 * n)) * (x + 2 * y) ^ 2 / 2 + 2 * (Y / (2 * (1 + n))) * (x - y) ^ 2 / 3) _ ((-n) * x) :=
    ((((((hasDerivAt_id' _).const_mul 2).const_add x).fun_pow 2).const_mul (Y / (3 * (1 - 2 * n)))).div_const 2).fun_add (((((hasDerivAt_id' _).const_sub x).fun_pow 2).const_mul (2 * (Y / (2 * (1 + n))))).div_const 3)
  rw [hder.deriv]
  grind

/-- The modulus Mn = Kn + 4·Gn/3 equals Y(1 − n)/((1 − 2n)(1 + n)). -/
theorem film_modulus_from_young_and_poisson (Y n Gn Kn Mn : ℝ) (hY : 0 < Y) (hn : 0 < n) (hne : 3 * (1 - 2 * n) ≠ 0)
    (hne1 : (1 - 2 * n) * (1 + n) ≠ 0) (eGn : Gn = Y / (2 * (1 + n)))
    (eKn : Kn = Y / (3 * (1 - 2 * n))) (eMn : Mn = Kn + 4 * Gn / 3) :
    Mn = Y * (1 - n) / ((1 - 2 * n) * (1 + n)) := by
  subst eMn eKn eGn
  grind

/-- The expression Kn·w/Mn equals the thickness strain ez. -/
theorem thickness_strain_from_moduli (Y n w Kn Gn Mn ez : ℝ) (hY : 0 < Y) (hn : 0 < n) (hne : 3 * (1 - 2 * n) ≠ 0)
    (hne1 : 3 * (1 - n) ≠ 0) (hne2 : Mn ≠ 0) (eKn : Kn = Y / (3 * (1 - 2 * n)))
    (eGn : Gn = Y / (2 * (1 + n))) (eMn : Mn = Kn + 4 * Gn / 3)
    (eez : ez = w * (1 + n) / (3 * (1 - n))) :
    Kn * w / Mn = ez := by
  subst eez eMn eGn eKn
  grind

/-- The expression −2·Gn·Kn·w/Mn equals the biaxial stress sb. -/
theorem biaxial_stress_from_moduli (Y n w Gn Kn Mn sb : ℝ) (hY : 0 < Y) (hn : 0 < n) (hne : 3 * (1 - 2 * n) ≠ 0)
    (hne1 : 3 * (1 - n) ≠ 0) (hne2 : Mn ≠ 0) (eGn : Gn = Y / (2 * (1 + n)))
    (eKn : Kn = Y / (3 * (1 - 2 * n))) (eMn : Mn = Kn + 4 * Gn / 3)
    (esb : sb = (-Y) * w / (3 * (1 - n))) :
    (-2) * Gn * Kn * w / Mn = sb := by
  subst esb eMn eKn eGn
  grind

/-- With zero total in-plane strain and a thickness strain of Kb·w/Mb, the elastic energy density of the film is 2·Gs·Kb·w²/(3·Mb). -/
theorem stored_energy_at_thickness_strain (Kb Gs w Mb : ℝ) (hKb : 0 < Kb) (hGs : 0 < Gs) (eMb : Mb = Kb + 4 * Gs / 3) :
    Kb * (2 * 0 + Kb * w / Mb - w) ^ 2 / 2 + 2 * Gs * (Kb * w / Mb - 0) ^ 2 / 3 = 2 * Gs * Kb * w ^ 2 / (3 * Mb) := by
  subst eMb
  field_simp
  ring

/-- The stored energy density 2·Gn·Kn·w²/(3·Mn) equals Y·w²/(9(1 − n)). -/
theorem stored_energy_from_young_and_poisson (Y n w Gn Kn Mn : ℝ) (hY : 0 < Y) (hn : 0 < n) (hne : 3 * (1 - 2 * n) ≠ 0)
    (hne1 : 3 * Mn ≠ 0) (hne2 : 9 * (1 - n) ≠ 0) (eGn : Gn = Y / (2 * (1 + n)))
    (eKn : Kn = Y / (3 * (1 - 2 * n))) (eMn : Mn = Kn + 4 * Gn / 3) :
    2 * Gn * Kn * w ^ 2 / (3 * Mn) = Y * w ^ 2 / (9 * (1 - n)) := by
  subst eMn eKn eGn
  grind

/-- If the clamped film shows the fraction (1 + n)/(3(1 − n)) of the free volume change, the missing fraction is 2(1 − 2n)/(3(1 − n)). -/
theorem missing_fraction_of_free_volume_change (n : ℝ) (hn : 0 < n) (hne : 3 * (1 - n) ≠ 0) :
    1 - (1 + n) / (3 * (1 - n)) = 2 * (1 - 2 * n) / (3 * (1 - n)) := by
  grind

/-- The biaxial stress sb equals −2 times the shear modulus Gn times the thickness strain ez. -/
theorem stress_from_thickness_strain_and_shear_modulus (Y n w Gn ez sb : ℝ) (hY : 0 < Y) (hn : 0 < n) (hne : 3 * (1 - n) ≠ 0)
    (eGn : Gn = Y / (2 * (1 + n))) (eez : ez = w * (1 + n) / (3 * (1 - n)))
    (esb : sb = (-Y) * w / (3 * (1 - n))) :
    sb = (-2) * Gn * ez := by
  subst esb eez eGn
  field_simp

end StressAndThicknessStrainOfA
